import Mathlib

/-!
# Heat conduction across a square array of parallel wires

Heat flows steadily, without sources, across a square array of parallel circular wires in a matrix. The wires do not touch, and temperature and normal heat flux are continuous at their surfaces. The conductivities are kp in the wires and km in the matrix. Lengths are in units of the lattice pitch; R0 is the wire radius and r the distance from a wire's axis. In the matrix around a wire, the part of the temperature that varies as cos 3θ is (An r³ + Bn/r³) cos 3θ, where θ is the angle from the direction of the mean temperature gradient.

The area fraction of the wires is f, and b = (kp − km)/(kp + km) is the contrast. The coefficient s is 3S₄²/π⁴, where S₄ is the sum of ω⁻⁴ over all nonzero lattice points ω = m + in, with m and n integers. The ratio of effective to matrix conductivity is approximated by 1 + 2bf/(1 − bf − sb²f⁴).
-/

open Real

namespace HeatConductionAcrossASquareArray

/-- With Bn = −(kp − km)/(kp + km) · An · R0⁶, conductivity times radial temperature derivative at the wire surface is the same on both sides for the cos 3θ term. The temperature inside the wire is taken as (An + Bn/R0⁶) r³ cos 3θ. -/
theorem flux_continuity_of_cos_three_theta_term (An kp km R0 Bn : ℝ) (hAn : 0 < An) (hkp : 0 < kp) (hkm : 0 < km) (hR0 : 0 < R0)
    (eBn : Bn = (-(kp - km)) / (kp + km) * An * R0 ^ 6) :
    km * deriv (fun r ↦ An * r ^ 3 + (-(kp - km)) / (kp + km) * An * R0 ^ 6 / r ^ 3) R0 = kp * 3 * R0 ^ 2 * (An + Bn / R0 ^ 6) := by
  subst eBn
  have hder : HasDerivAt (fun r ↦ An * r ^ 3 + (-(kp - km)) / (kp + km) * An * R0 ^ 6 / r ^ 3) _ R0 :=
    (((hasDerivAt_id' _).fun_pow 3).const_mul An).fun_add ((hasDerivAt_const _ ((-(kp - km)) / (kp + km) * An * R0 ^ 6)).fun_div ((hasDerivAt_id' _).fun_pow 3) (by positivity))
  rw [hder.deriv]
  field_simp
  ring

/-- The approximate ratio of effective to matrix conductivity at contrast b, multiplied by the same ratio at contrast −b, gives 1. Here b is positive and both denominators are nonzero. -/
theorem conductivity_ratios_at_opposite_contrast_multiply_to_one (f b s : ℝ) (hf : 0 < f) (hb : 0 < b) (hs : 0 < s)
    (hne : 1 - b * f - s * b ^ 2 * f ^ 4 ≠ 0) (hne1 : 1 + b * f - s * b ^ 2 * f ^ 4 ≠ 0) :
    (1 + 2 * b * f / (1 - b * f - s * b ^ 2 * f ^ 4)) * (1 - 2 * b * f / (1 + b * f - s * b ^ 2 * f ^ 4)) = 1 := by
  grind

end HeatConductionAcrossASquareArray
